import Mathlib

/-!
# Gate overdrive needed to approach the velocity-saturated cutoff frequency of a transistor

An n-channel transistor has a quasi-static gradual channel, constant mobility m, saturation velocity u, gate length Lg, width W and oxide capacitance Cox per area, without series resistance or channel-length modulation. At field E the drift velocity is m·E/(1 + E/Ec) up to the critical field Ec, and u beyond it. Ecs = 2u/m is the correct critical field; u/m is a wrong choice.

Vg is the gate overdrive, As = Ecs·Lg a voltage, and Ds = Vg·As/(Vg + As) the drain saturation voltage. Js = u·Vg²/(Vg + As) is the saturation current divided by W·Cox, and Jw is the same expression with the wrong critical field. With gate capacitance fixed at W·Lg·Cox, the cutoff frequency is fT = (dJs/dVg)/(2π·Lg). Its velocity-saturated limit is fs = u/(2π·Lg), and q is the target value of fT/fs.
-/

open Real

namespace GateOverdriveNeededToApproachThe

/-- If the critical field is taken to be u/m, the low-field branch of the velocity law reaches only u/2 at that field. -/
theorem wrong_critical_field_gives_half_saturation_velocity (m u : ℝ) (hm : 0 < m) (hu : 0 < u) :
    m * (u / m) / (1 + u / m * m / u) = u / 2 := by
  field_simp
  ring

/-- With the critical field Ecs = 2u/m, the low-field branch of the velocity law equals the saturation velocity u at that field. -/
theorem velocity_at_critical_field_eq_saturation_velocity (m u Ecs : ℝ) (hm : 0 < m) (hu : 0 < u) (eEcs : Ecs = 2 * u / m) :
    m * Ecs / (1 + Ecs / (2 * u / m)) = u := by
  subst eEcs
  field_simp
  ring

/-- The drain voltage Ds = Vg·As/(Vg + As) satisfies (Vg − Ds)(As + Ds) = 2·Vg·Ds − Ds², the condition that the current below saturation equals the velocity-saturated current. -/
theorem drain_saturation_voltage_solves_current_matching (Vg Lg m u Ecs As Ds : ℝ) (hVg : 0 < Vg) (hLg : 0 < Lg) (hm : 0 < m) (hu : 0 < u)
    (eEcs : Ecs = 2 * u / m) (eAs : As = Ecs * Lg) (eDs : Ds = Vg * As / (Vg + As)) :
    (Vg - Ds) * (As + Ds) = 2 * Vg * Ds - Ds ^ 2 := by
  subst eDs eAs eEcs
  field_simp
  ring

/-- At the drain saturation voltage Ds, the velocity-saturated current divided by W·Cox, u·(Vg − Ds), equals Js = u·Vg²/(Vg + As). -/
theorem current_at_drain_saturation_voltage (Vg Lg m u Ecs As Ds Js : ℝ) (hVg : 0 < Vg) (hLg : 0 < Lg) (hm : 0 < m) (hu : 0 < u)
    (eEcs : Ecs = 2 * u / m) (eAs : As = Ecs * Lg) (eDs : Ds = Vg * As / (Vg + As))
    (eJs : Js = u * Vg ^ 2 / (Vg + As)) :
    u * (Vg - Ds) = Js := by
  subst eJs eDs eAs eEcs
  field_simp
  ring

/-- The derivative of Js with respect to the overdrive Vg, divided by 2π·Lg, gives the cutoff frequency fT = fs·[1 − (As/(Vg + As))²]. -/
theorem cutoff_frequency_as_function_of_overdrive (Vg Lg m u Ecs As : ℝ) (hVg : 0 < Vg) (hLg : 0 < Lg) (hm : 0 < m) (hu : 0 < u)
    (eEcs : Ecs = 2 * u / m) (eAs : As = Ecs * Lg) :
    deriv (fun Vg ↦ u * Vg ^ 2 / (Vg + 2 * u / m * Lg)) Vg / (2 * π * Lg) = u / (2 * π * Lg) * (1 - (As / (Vg + As)) ^ 2) := by
  subst eAs eEcs
  have hder : HasDerivAt (fun Vg ↦ u * Vg ^ 2 / (Vg + 2 * u / m * Lg)) _ Vg :=
    (((hasDerivAt_id' _).fun_pow 2).const_mul u).fun_div ((hasDerivAt_id' _).add_const (2 * u / m * Lg)) (by positivity)
  rw [hder.deriv]
  field_simp
  ring

/-- For 0 < q < 1, at the overdrive (2u·Lg/m)·(1/√(1 − q) − 1) the ratio fT/fs = (dJs/dVg)/u equals q. -/
theorem overdrive_reaching_target_cutoff_fraction (Lg m u q : ℝ) (hLg : 0 < Lg) (hm : 0 < m) (hu : 0 < u) (hq : 0 < q)
    (hne : 2 * u * Lg / m * (1 / √(1 - q) - 1) + 2 * u / m * Lg ≠ 0) (hne1 : √(1 - q) ≠ 0) :
    deriv (fun Vg ↦ u * Vg ^ 2 / (Vg + 2 * u / m * Lg)) (2 * u * Lg / m * (1 / √(1 - q) - 1)) / u = q := by
  have hder : HasDerivAt (fun Vg ↦ u * Vg ^ 2 / (Vg + 2 * u / m * Lg)) _ (2 * u * Lg / m * (1 / √(1 - q) - 1)) :=
    (((hasDerivAt_id' _).fun_pow 2).const_mul u).fun_div ((hasDerivAt_id' _).add_const (2 * u / m * Lg)) (by positivity)
  rw [hder.deriv]
  grind

/-- The correct saturation current formula, evaluated with the doubled mobility 2m, equals the current Jw obtained with mobility m and the wrong critical field u/m. -/
theorem wrong_critical_field_equivalent_to_doubled_mobility (Vg Lg m u Jw : ℝ) (hVg : 0 < Vg) (hLg : 0 < Lg) (hm : 0 < m) (hu : 0 < u)
    (eJw : Jw = u * Vg ^ 2 / (Vg + u * Lg / m)) :
    u * Vg ^ 2 / (Vg + 2 * u / (2 * m) * Lg) = Jw := by
  subst eJw
  ring

end GateOverdriveNeededToApproachThe
